import Mathlib

/-!
# Diffusion-limited growth of iron silicide spheres in silicon

Iron dissolved in silicon, initially at uniform concentration Cz, diffuses with diffusivity Ds to equal silicide spheres of radius rs. The spheres have metal density Cq and occupy the volume fraction u. Concentrations count metal atoms per volume. At a sphere's surface the dissolved concentration has the equilibrium value Ce; far away it is the matrix mean Cm. The field at distance rho from a sphere's centre is taken as stationary: Cm − (Cm − Ce)·rs/rho. Conservation of metal gives Cm = (Cz − u·Cq)/(1 − u). For a dilute solution and a fixed number of spheres, the growth time is proportional to the integral of 3v/(1 − v³), where the integration variable v is the radius divided by its final value.
-/

open Real

namespace DiffusionLimitedGrowthOfIronSilicide

/-- At the sphere's surface, rho = rs, the stationary concentration field takes the equilibrium value Ce. -/
theorem stationary_field_at_surface_eq_equilibrium (rs Ce Cm : ℝ) (hrs : 0 < rs) (hCe : 0 < Ce) (hCm : 0 < Cm) :
    Cm - (Cm - Ce) * rs / rs = Ce := by
  field_simp
  ring

/-- The capture rate of one sphere, its surface area times the diffusivity times the radial gradient of the stationary field at the surface, equals 4π·Ds·rs·(Cm − Ce). -/
theorem capture_rate_of_one_sphere (rs Ds Ce Cm : ℝ) (hrs : 0 < rs) (hDs : 0 < Ds) (hCe : 0 < Ce) (hCm : 0 < Cm) :
    4 * π * rs ^ 2 * Ds * deriv (fun rho ↦ Cm - (Cm - Ce) * rs / rho) rs = 4 * π * Ds * rs * (Cm - Ce) := by
  have hder : HasDerivAt (fun rho ↦ Cm - (Cm - Ce) * rs / rho) _ rs :=
    ((hasDerivAt_const _ ((Cm - Ce) * rs)).fun_div (hasDerivAt_id' _) (by positivity)).const_sub Cm
  rw [hder.deriv]
  field_simp
  ring

/-- For a silicide volume fraction u ≠ 1, the matrix concentration (Cz − u·Cq)/(1 − u) minus the equilibrium concentration Ce equals (Cz − Ce − u·(Cq − Ce))/(1 − u). -/
theorem matrix_excess_in_terms_of_volume_fraction (Cq Ce Cz u : ℝ) (hCq : 0 < Cq) (hCe : 0 < Ce) (hCz : 0 < Cz) (hu : 0 < u)
    (hne : 1 - u ≠ 0) :
    (Cz - u * Cq) / (1 - u) - Ce = (Cz - Ce - u * (Cq - Ce)) / (1 - u) := by
  field_simp
  ring

/-- For a positive scaled radius v ≠ 1, the growth-time integrand 3v/(1 − v³) splits into the partial fractions 1/(1 − v) and (v − 1)/(1 + v + v²). -/
theorem growth_time_integrand_partial_fractions (v : ℝ) (hv : 0 < v) (hne : 1 - v ^ 3 ≠ 0) (hne1 : 1 - v ≠ 0) :
    3 * v / (1 - v ^ 3) = 1 / (1 - v) + (v - 1) / (1 + v + v ^ 2) := by
  field_simp
  ring

end DiffusionLimitedGrowthOfIronSilicide
